import Mathlib

/-!
# Trap-assisted Auger capture: density of states, matrix element and rate

An electron in an isotropic parabolic band falls into an empty, neutral deep level and hands the released energy to a second free electron. The level is a zero-range potential with one bound state, proportional to exp(−kp·r)/r at distance r. The electrons interact through the unscreened Coulomb potential, treated to first order. Their initial wave numbers are negligible compared with kp, so the ejected electron has wave number kp.

Here ms is the band mass, hb the reduced Planck constant, En the energy of a free electron above the band edge, kp the inverse decay length of the bound state, qq the elementary charge and ep the absolute permittivity of the material. The free states are normalised in a large volume V.
-/

open Real

namespace TrapAssistedAugerCaptureDensityOf

/-- The number of band states per volume and per spin below the energy En is (√(2·ms·En))³/(6π²·hb³). Its derivative with respect to En, the density of states, is ms·√(2·ms·En)/(2π²·hb³). -/
theorem deriv_state_count_eq_density_of_states (ms hb En : ℝ) (hms : 0 < ms) (hhb : 0 < hb) (hEn : 0 < En) :
    deriv (fun En ↦ (√(2 * ms * En)) ^ 3 / (6 * π ^ 2 * hb ^ 3)) En = ms * √(2 * ms * En) / (2 * π ^ 2 * hb ^ 3) := by
  have hder : HasDerivAt (fun En ↦ (√(2 * ms * En)) ^ 3 / (6 * π ^ 2 * hb ^ 3)) _ En :=
    ((((hasDerivAt_id' _).const_mul (2 * ms)).sqrt (by positivity)).fun_pow 3).div_const (6 * π ^ 2 * hb ^ 3)
  rw [hder.deriv]
  field_simp
  ring

/-- The squared Coulomb factor, the squared bound-state normalisation kp/(2π), the scale factor 1/kp⁸ and the squared dimensionless integral 32π⁴(π − 2)² multiply to π(π − 2)²·qq⁴/(ep²·kp⁷). This is the squared matrix element times V³. -/
theorem squared_matrix_element_from_factors (kp qq ep : ℝ) (hkp : 0 < kp) (hqq : 0 < qq) (hep : 0 < ep) :
    (qq ^ 2 / (4 * π * ep)) ^ 2 * kp / (2 * π) / kp ^ 8 * 32 * π ^ 4 * (π - 2) ^ 2 = π * (π - 2) ^ 2 * qq ^ 4 / (ep ^ 2 * kp ^ 7) := by
  field_simp
  ring

/-- The product of 2π/hb, the squared matrix element times V³, and the density of states per volume and per spin at wave number kp is (π − 2)²·ms·qq⁴/(ep²·hb³·kp⁶). This is V² times the golden-rule rate for one pair of electrons with a specified one captured. -/
theorem golden_rule_pair_rate (kp ms hb qq ep : ℝ) (hkp : 0 < kp) (hms : 0 < ms) (hhb : 0 < hb) (hqq : 0 < qq)
    (hep : 0 < ep) :
    2 * π / hb * π * (π - 2) ^ 2 * qq ^ 4 / (ep ^ 2 * kp ^ 7) * ms * kp / (2 * π ^ 2 * hb ^ 2) = (π - 2) ^ 2 * ms * qq ^ 4 / (ep ^ 2 * hb ^ 3 * kp ^ 6) := by
  field_simp

end TrapAssistedAugerCaptureDensityOf
